import Mathlib

/-!
# Spin-dependent exit rates in energy-selective readout of a quantum dot

A quantum dot holds one electron in a single orbital. The spin-up level lies above the spin-down level by the Zeeman splitting E_Z. The electron can tunnel into a reservoir with temperature T, Fermi level μ and occupation f(ε) = 1/(1 + exp((ε − μ)/(k_B T))). Tunnelling is sequential, with a bare rate Γ independent of spin and energy. An exit needs an empty reservoir state, so the exit rate from a level ε is Γ(1 − f(ε)).

In the theorems, x = E_Z/(2k_B T) > 0 is half the splitting in units of k_B T, and y is the height of μ above the midpoint of the two levels, in the same units. Thus (ε − μ)/(k_B T) is x − y for spin up and −x − y for spin down. The hypotheses hne state that the spin-down factor 1 − f is nonzero.
-/

open Real

namespace SpinDependentExitRatesInEnergy

/-- With the Fermi level midway between the levels, the probability 1 − f of an empty reservoir state at the spin-up level, which is the spin-up exit rate divided by Γ, equals 1/(1 + exp(−x)). -/
theorem spin_up_exit_factor_at_midpoint (x : ℝ) (hx : 0 < x) :
    1 - 1 / (1 + exp x) = 1 / (1 + exp (-x)) := by
  simp only [Real.exp_add, Real.exp_sub, Real.exp_neg]
  field_simp
  ring

/-- With the Fermi level midway between the levels, the probability 1 − f of an empty reservoir state at the spin-down level, which is the spin-down exit rate divided by Γ, equals 1/(1 + exp(x)). -/
theorem spin_down_exit_factor_at_midpoint (x : ℝ) (hx : 0 < x) :
    1 - 1 / (1 + exp (-x)) = 1 / (1 + exp x) := by
  simp only [Real.exp_add, Real.exp_sub, Real.exp_neg]
  field_simp
  ring

/-- With the Fermi level midway between the levels, the ratio of the spin-up to the spin-down exit rate is exp(x) = exp(E_Z/(2k_B T)). -/
theorem exit_rate_ratio_at_midpoint (x : ℝ) (hx : 0 < x) (hne : 1 - 1 / (1 + exp (-x)) ≠ 0) :
    (1 - 1 / (1 + exp x)) / (1 - 1 / (1 + exp (-x))) = exp x := by
  simp only [Real.exp_add, Real.exp_sub, Real.exp_neg]
  field_simp
  ring

/-- With the Fermi level y·k_B T above the midpoint, the ratio of the spin-up to the spin-down exit rate is (1 + exp(y + x))/(1 + exp(y − x)). -/
theorem exit_rate_ratio_with_shifted_fermi_level (x y : ℝ) (hx : 0 < x) (hne : 1 - 1 / (1 + exp ((-x) - y)) ≠ 0) :
    (1 - 1 / (1 + exp (x - y))) / (1 - 1 / (1 + exp ((-x) - y))) = (1 + exp (y + x)) / (1 + exp (y - x)) := by
  simp only [Real.exp_add, Real.exp_sub, Real.exp_neg]
  field_simp
  ring

/-- At y = x, where the Fermi level is aligned with the spin-up level, the expression (1 + exp(y + x))/(1 + exp(y − x)) for the ratio of the exit rates equals (1 + exp(2x))/2. -/
theorem exit_rate_ratio_with_fermi_level_at_upper_level (x : ℝ) (hx : 0 < x) :
    (1 + exp (x + x)) / (1 + exp (x - x)) = (1 + exp (2 * x)) / 2 := by
  simp
  ring

end SpinDependentExitRatesInEnergy
